import Mathlib

/-!
# Kinetic energy and elastic collisions of three atoms on a line

Three atoms A, B, C are classical point masses mA, mB, mC on a line, with mAB = mA + mB, mBC = mB + mC and total mass Mt. Their velocities are vA, vB, vC. Vcm is the centre-of-mass velocity, and Tint is the kinetic energy minus Mt·Vcm²/2. Rdot is the time derivative of the Jacobi coordinate running from A to the centre of mass of BC. muABC is the reduced mass of A and BC, muBCp that of B and C.

In the collision model, A approaches with velocity v0 while B and C rest apart. The first impact leaves A with velocity vA1 and B with vB1. B then hits C, leaving B with vB2 and C with vC2. The elastic-collision formulas for these four velocities are taken as premises.
-/

open Real

namespace KineticEnergyAndElasticCollisionsOf

/-- The product of the pair masses mAB and mBC equals the product of the two end masses plus the middle mass times the total mass. -/
theorem product_of_pair_masses (mA mB mC Mt mAB mBC : ℝ) (hmA : 0 < mA) (hmB : 0 < mB) (hmC : 0 < mC)
    (eMt : Mt = mA + mB + mC) (emAB : mAB = mA + mB) (emBC : mBC = mB + mC) :
    mAB * mBC = mA * mC + mB * Mt := by
  subst emBC emAB eMt
  ring

/-- In the Jacobi coordinates of A + BC, the kinetic energy about the centre of mass is the sum of a term for the motion of A relative to BC and a term for the relative motion of B and C. Each has its own reduced mass, and there is no cross term. -/
theorem kinetic_energy_diagonal_in_jacobi_coordinates (mA mB mC vA vB vC mBC Rdot Mt Vcm Tint muABC muBCp : ℝ) (hmA : 0 < mA) (hmB : 0 < mB)
    (hmC : 0 < mC) (emBC : mBC = mB + mC) (eRdot : Rdot = (mB * vB + mC * vC) / mBC - vA)
    (eMt : Mt = mA + mB + mC) (eVcm : Vcm = (mA * vA + mB * vB + mC * vC) / Mt)
    (eTint : Tint = (mA * vA ^ 2 + mB * vB ^ 2 + mC * vC ^ 2) / 2 - Mt * Vcm ^ 2 / 2)
    (emuABC : muABC = mA * mBC / Mt) (emuBCp : muBCp = mB * mC / mBC) :
    Tint = muABC * Rdot ^ 2 / 2 + muBCp * (vC - vB) ^ 2 / 2 := by
  subst emuBCp emuABC eTint eVcm eMt eRdot emBC
  field_simp
  ring

/-- The kinetic energy about the centre of mass is a quadratic form in vB − vA and vC − vB, the rates of change of the bond lengths AB and BC. Their squares have the coefficients mA·mBC/(2·Mt) and mC·mAB/(2·Mt), and their product has the coefficient mA·mC/Mt. -/
theorem kinetic_energy_in_bond_lengths_has_cross_term (mA mB mC vA vB vC Mt Vcm Tint mAB mBC : ℝ) (hmA : 0 < mA) (hmB : 0 < mB) (hmC : 0 < mC)
    (eMt : Mt = mA + mB + mC) (eVcm : Vcm = (mA * vA + mB * vB + mC * vC) / Mt)
    (eTint : Tint = (mA * vA ^ 2 + mB * vB ^ 2 + mC * vC ^ 2) / 2 - Mt * Vcm ^ 2 / 2)
    (emAB : mAB = mA + mB) (emBC : mBC = mB + mC) :
    Tint = (mA * mBC * (vB - vA) ^ 2 + 2 * mA * mC * (vB - vA) * (vC - vB) + mC * mAB * (vC - vB) ^ 2) / (2 * Mt) := by
  subst emBC emAB eTint eVcm eMt
  field_simp
  ring

/-- After the elastic impacts of A on B and of B on C, the total momentum of the three atoms equals the initial momentum of A. -/
theorem momentum_conserved_after_two_impacts (mA mB mC v0 mAB vA1 mBC vB1 vB2 vC2 : ℝ) (hmA : 0 < mA) (hmB : 0 < mB) (hmC : 0 < mC)
    (hv0 : 0 < v0) (emAB : mAB = mA + mB) (evA1 : vA1 = (mA - mB) / mAB * v0)
    (emBC : mBC = mB + mC) (evB1 : vB1 = 2 * mA / mAB * v0)
    (evB2 : vB2 = (mB - mC) / mBC * vB1) (evC2 : vC2 = 2 * mB / mBC * vB1) :
    mA * vA1 + mB * vB2 + mC * vC2 = mA * v0 := by
  subst evC2 evB2 evB1 emBC evA1 emAB
  field_simp
  ring

/-- After the elastic impacts of A on B and of B on C, the total kinetic energy of the three atoms equals the initial kinetic energy of A. Both sides are written without the factor 1/2. -/
theorem kinetic_energy_conserved_after_two_impacts (mA mB mC v0 mAB vA1 mBC vB1 vB2 vC2 : ℝ) (hmA : 0 < mA) (hmB : 0 < mB) (hmC : 0 < mC)
    (hv0 : 0 < v0) (emAB : mAB = mA + mB) (evA1 : vA1 = (mA - mB) / mAB * v0)
    (emBC : mBC = mB + mC) (evB1 : vB1 = 2 * mA / mAB * v0)
    (evB2 : vB2 = (mB - mC) / mBC * vB1) (evC2 : vC2 = 2 * mB / mBC * vB1) :
    mA * vA1 ^ 2 + mB * vB2 ^ 2 + mC * vC2 ^ 2 = mA * v0 ^ 2 := by
  subst evC2 evB2 evB1 emBC evA1 emAB
  field_simp
  ring

end KineticEnergyAndElasticCollisionsOf
